import Mathlib

/-!
# Centre runs and quadratic curvature in a two-level factorial experiment

A two-level factorial experiment has runs at corners (coded factors ±1) and at the centre (all factors 0). For two factors the mean response is assumed to be b0 + b1·x₁ + b2·x₂ + b12·x₁x₂ + b11·x₁² + b22·x₂². Its values at (x₁,x₂) = (0,0), (−1,−1), (−1,+1), (+1,−1), (+1,+1) are ecc, emm, emp, epm, epp, respectively.

For any number of factors, na and nb are the numbers of corner and centre runs, treated as positive reals, and ya and yb are the mean corner and centre readings. The curvature contrast vector has the entry nb/(na+nb) in each corner run and −na/(na+nb) in each centre run. With uncorrelated errors of common variance σ², the difference ya − yb has variance σ²/w, where w = na·nb/(na+nb) is called its weight.
-/

open Real

namespace CentreRunsAndQuadraticCurvatureIn

/-- In the second-order model with two factors, the average of the mean response over the four corners minus the mean response at the centre equals b11 + b22, the sum of the pure quadratic coefficients. -/
theorem corner_mean_minus_centre_eq_sum_of_pure_quadratic_coefficients (b0 b1 b2 b12 b11 b22 ecc emm emp epm epp : ℝ)
    (eecc : ecc = b0 + b1 * 0 + b2 * 0 + b12 * 0 * 0 + b11 * 0 ^ 2 + b22 * 0 ^ 2)
    (eemm : emm = b0 + b1 * (-1) + b2 * (-1) + b12 * (-1) * (-1) + b11 * (-1) ^ 2 + b22 * (-1) ^ 2)
    (eemp : emp = b0 + b1 * (-1) + b2 * 1 + b12 * (-1) * 1 + b11 * (-1) ^ 2 + b22 * 1 ^ 2)
    (eepm : epm = b0 + b1 * 1 + b2 * (-1) + b12 * 1 * (-1) + b11 * 1 ^ 2 + b22 * (-1) ^ 2)
    (eepp : epp = b0 + b1 * 1 + b2 * 1 + b12 * 1 * 1 + b11 * 1 ^ 2 + b22 * 1 ^ 2) :
    (emm + epm + emp + epp) / 4 - ecc = b11 + b22 := by
  subst eepp eepm eemp eemm eecc
  ring

/-- The scalar product of the curvature contrast vector with the readings, written in terms of the corner total na·ya and the centre total nb·yb, equals the weight w times the difference of means ya − yb. -/
theorem curvature_contrast_eq_weight_times_mean_difference (ya yb na nb : ℝ) (hna : 0 < na) (hnb : 0 < nb) :
    nb / (na + nb) * na * ya - na / (na + nb) * nb * yb = na * nb / (na + nb) * (ya - yb) := by
  ring

/-- With N = na + nb runs in total, the weight w equals N/4 minus (na − nb)²/(4N). -/
theorem weight_eq_quarter_of_total_runs_minus_imbalance (na nb : ℝ) (hna : 0 < na) (hnb : 0 < nb) :
    na * nb / (na + nb) = (na + nb) / 4 - (na - nb) ^ 2 / (4 * (na + nb)) := by
  field_simp
  ring

end CentreRunsAndQuadraticCurvatureIn
